import Mathlib

/-!
# Spin-orbit and Coulomb moments of the energy levels of an open shell

Energies of an open shell are averaged with their degeneracies as weights. Level and term energies are taken as given. For one electron with orbital angular momentum l and spin-orbit constant ζ, the levels j = l ± 1/2 lie at lζ/2 and −(l+1)ζ/2.

For d electrons, x and y are the Slater integrals F² and F⁴. tF, tP, tG, tD, tS are the Coulomb energies of the d² terms ³F, ³P, ¹G, ¹D, ¹S, measured from F⁰; m2 and q2 are their weighted mean and mean square.

rB and rC are the Racah parameters B and C. m3 and q3 are the mean and mean square of the Coulomb energies of the 120 states of d³, measured from the ⁴P term; the two ²D terms lie at 5B+5C ± √(193B²+8BC+4C²).
-/

open Real

namespace SpinOrbitAndCoulombMomentsOf

/-- The two spin-orbit levels of one electron, with weights 2l+2 and 2l, have the mean square energy l(l+1)/4 in units of ζ². -/
theorem one_electron_spin_orbit_mean_square (l : ℝ) (hl : 0 < l) :
    ((2 * l + 2) * l ^ 2 + 2 * l * (l + 1) ^ 2) / (4 * (4 * l + 2)) = l * (l + 1) / 4 := by
  field_simp
  ring

/-- The five terms of d², weighted by (2S+1)(2L+1), have the mean Coulomb energy −(2/63)(F² + F⁴), measured from F⁰. -/
theorem d2_coulomb_mean (x y tD tF tG tP tS m2 : ℝ) (hx : 0 < x) (hy : 0 < y)
    (etD : tD = (-3) * x / 49 + 4 * y / 49) (etF : tF = (-8) * x / 49 - y / 49)
    (etG : tG = 4 * x / 49 + y / 441) (etP : tP = x / 7 - 4 * y / 21)
    (etS : tS = 2 * x / 7 + 2 * y / 7)
    (em2 : m2 = (21 * tF + 9 * tP + 9 * tG + 5 * tD + tS) / 45) :
    m2 = (-2) * (x + y) / 63 := by
  subst em2 etS etP etG etF etD
  ring

/-- The weighted mean square of the d² term energies, measured from F⁰, is 62(F²)²/(3²·7³) − 16F²F⁴/(3²·7³) + 278(F⁴)²/(3⁴·7³). -/
theorem d2_coulomb_mean_square (x y tD tF tG tP tS q2 : ℝ) (hx : 0 < x) (hy : 0 < y)
    (etD : tD = (-3) * x / 49 + 4 * y / 49) (etF : tF = (-8) * x / 49 - y / 49)
    (etG : tG = 4 * x / 49 + y / 441) (etP : tP = x / 7 - 4 * y / 21)
    (etS : tS = 2 * x / 7 + 2 * y / 7)
    (eq2 : q2 = (21 * tF ^ 2 + 9 * tP ^ 2 + 9 * tG ^ 2 + 5 * tD ^ 2 + tS ^ 2) / 45) :
    q2 = 62 * x ^ 2 / (3 ^ 2 * 7 ^ 3) - 16 * x * y / (3 ^ 2 * 7 ^ 3) + 278 * y ^ 2 / (3 ^ 4 * 7 ^ 3) := by
  subst eq2 etS etP etG etF etD
  ring

/-- The weighted variance of the d² term energies is 10[53(F²)² − 20F²F⁴ + 25(F⁴)²]/(3⁴·7³). -/
theorem d2_coulomb_variance (x y tD tF tG tP tS m2 q2 : ℝ) (hx : 0 < x) (hy : 0 < y)
    (etD : tD = (-3) * x / 49 + 4 * y / 49) (etF : tF = (-8) * x / 49 - y / 49)
    (etG : tG = 4 * x / 49 + y / 441) (etP : tP = x / 7 - 4 * y / 21)
    (etS : tS = 2 * x / 7 + 2 * y / 7)
    (em2 : m2 = (21 * tF + 9 * tP + 9 * tG + 5 * tD + tS) / 45)
    (eq2 : q2 = (21 * tF ^ 2 + 9 * tP ^ 2 + 9 * tG ^ 2 + 5 * tD ^ 2 + tS ^ 2) / 45) :
    q2 - m2 ^ 2 = 10 * (53 * x ^ 2 - 20 * x * y + 25 * y ^ 2) / (3 ^ 4 * 7 ^ 3) := by
  subst eq2 em2 etS etP etG etF etD
  ring

/-- The weighted variance of the given d³ term energies is 9/4 times that of d². The factor is written as n(n−1)(N−n)(N−n−1)/[2(N−2)(N−3)] for n = 3 electrons in N = 10 spin-orbitals. -/
theorem d3_coulomb_variance_is_nine_quarters_of_d2 (x y rB rC m3 q3 : ℝ) (hx : 0 < x) (hy : 0 < y) (erB : rB = x / 49 - 5 * y / 441)
    (erC : rC = 5 * y / 63)
    (em3 : m3 = (28 * ((-15) * rB) + 28 * ((-6) * rB + 3 * rC) + 18 * ((-11) * rB + 3 * rC) + 14 * (9 * rB + 3 * rC) + 20 * (5 * rB + 5 * rC)) / 120)
    (eq3 : q3 = (28 * (15 * rB) ^ 2 + 28 * ((-6) * rB + 3 * rC) ^ 2 + 18 * ((-11) * rB + 3 * rC) ^ 2 + 14 * (9 * rB + 3 * rC) ^ 2 + 20 * ((5 * rB + 5 * rC) ^ 2 + 193 * rB ^ 2 + 8 * rB * rC + 4 * rC ^ 2)) / 120) :
    q3 - m3 ^ 2 = 3 * 2 * 7 * 6 / (2 * 8 * 7) * 10 * (53 * x ^ 2 - 20 * x * y + 25 * y ^ 2) / (3 ^ 4 * 7 ^ 3) := by
  subst eq3 em3 erC erB
  ring

end SpinOrbitAndCoulombMomentsOf
